import Mathlib

/-!
# Algebraic identities for the Hooke-Calogero model molecule

An electron (mass m0, position x) and two equal nuclei (mass M0 each, positions X1, X2) move non-relativistically on a line. Springs of force constant k0 bind the electron to each nucleus; the nuclei repel through an inverse-square potential. The electron's position relative to the nuclear midpoint is y = x − (X1 + X2)/2, and P is its conjugate momentum, treated here as a real number. hb is ħ, hb·q is the total momentum, and mu1 = 2·M0·m0/(2·M0 + m0) is the reduced mass of the electron and the nuclear pair. The Born-Oppenheimer separation replaces mu1 by m0 in the electronic frequency; s0 = √(1 + m0/(2·M0)) is the ratio of the full frequency to the Born-Oppenheimer one. For a molecule at rest, the two normalised Gaussian electronic ground states have squared overlap 2√s0/(1 + s0), which is taken as given.
-/

open Real

namespace AlgebraicIdentitiesForTheHookeCalogero

/-- The energy of the two springs equals k0·y² + k0·(X1 − X2)²/4, a term in the electron's displacement from the nuclear midpoint plus a term in the nuclear separation. This is stated for positive k0, X1 and X2. -/
theorem spring_energy_in_midpoint_and_separation (k0 x X1 X2 : ℝ) (hk0 : 0 < k0) (hX1 : 0 < X1) (hX2 : 0 < X2) :
    k0 / 2 * ((x - X1) ^ 2 + (x - X2) ^ 2) = k0 * (x - (X1 + X2) / 2) ^ 2 + k0 * (X1 - X2) ^ 2 / 4 := by
  ring

/-- The kinetic energy of the electron and the nuclear midpoint, P²/(2·m0) + (hb·q − P)²/(4·M0), equals the kinetic energy of the reduced mass mu1 with shifted momentum P − hb·m0·q/(2·M0 + m0) plus that of the total mass 2·M0 + m0 with momentum hb·q. -/
theorem kinetic_energy_splits_into_internal_and_translational (m0 M0 hb q P mu1 : ℝ) (hm0 : 0 < m0) (hM0 : 0 < M0) (hhb : 0 < hb)
    (emu1 : mu1 = 2 * M0 * m0 / (2 * M0 + m0)) :
    P ^ 2 / (2 * m0) + (hb * q - P) ^ 2 / (4 * M0) = (P - hb * m0 * q / (2 * M0 + m0)) ^ 2 / (2 * mu1) + hb ^ 2 * q ^ 2 / (2 * (2 * M0 + m0)) := by
  subst emu1
  field_simp
  ring

/-- For a positive frequency ratio s0, the squared-overlap expression 2√s0/(1 + s0) falls short of 1 by (√s0 − 1)²/(1 + s0). -/
theorem squared_overlap_deficit_from_frequency_ratio (s0 : ℝ) (hs0 : 0 < s0) :
    1 - 2 * √s0 / (1 + s0) = (√s0 - 1) ^ 2 / (1 + s0) := by
  grind

end AlgebraicIdentitiesForTheHookeCalogero
